import Mathlib

/-!
# Sensitivity of the exchange-to-kinetic ratio of a two-valley electron layer to its Hartree–Fock energies

A two-valley silicon inversion layer is treated in the Hartree–Fock approximation as a sheet of zero thickness at zero temperature. If the electrons fill j equal Fermi discs, one per occupied combination of spin and valley, the energy per electron, measured from the subband edge, is taken to be Eⱼ = A/j − B/√j. Here A is the kinetic and B the exchange coefficient. In the theorems, p = −E₄ (both spins, both valleys) and q = −E₁ (one spin, one valley) are the magnitudes of two negative energies. Thus A = 2(2p − q) and B = 4p − q, both assumed nonzero. Their ratio s = B/A = (4p − q)/(2(2p − q)) is proportional to the density parameter rₛ. The derivatives of log s, the natural logarithm, give the first-order relative change of s per unit change of p or q.
-/

open Real

namespace SensitivityOfTheExchangeToKinetic

/-- At fixed p = −E₄, the derivative of log(B/A) with respect to q = −E₁ is 2/A − 1/B, where A = 2(2p − q) and B = 4p − q. -/
theorem log_ratio_deriv_wrt_one_disc_energy_magnitude (p q : ℝ) (hp : 0 < p) (hq : 0 < q) (hne : 2 * (2 * p - q) ≠ 0) (hne1 : 4 * p - q ≠ 0) :
    deriv (fun q ↦ log ((4 * p - q) / (2 * (2 * p - q)))) q = 2 / (2 * (2 * p - q)) - 1 / (4 * p - q) := by
  have hder : HasDerivAt (fun q ↦ log ((4 * p - q) / (2 * (2 * p - q)))) _ q :=
    (((hasDerivAt_id' _).const_sub (4 * p)).fun_div (((hasDerivAt_id' _).const_sub (2 * p)).const_mul 2) hne).log (by positivity)
  rw [hder.deriv]
  grind

/-- At fixed q = −E₁, the derivative of log(B/A) with respect to p = −E₄ is 4/B − 4/A, where A = 2(2p − q) and B = 4p − q. -/
theorem log_ratio_deriv_wrt_four_disc_energy_magnitude (p q : ℝ) (hp : 0 < p) (hq : 0 < q) (hne : 2 * (2 * p - q) ≠ 0) (hne1 : 4 * p - q ≠ 0) :
    deriv (fun p ↦ log ((4 * p - q) / (2 * (2 * p - q)))) p = 4 / (4 * p - q) - 4 / (2 * (2 * p - q)) := by
  have hder : HasDerivAt (fun p ↦ log ((4 * p - q) / (2 * (2 * p - q)))) _ p :=
    ((((hasDerivAt_id' _).const_mul 4).sub_const q).fun_div ((((hasDerivAt_id' _).const_mul 2).sub_const q).const_mul 2) hne).log (by positivity)
  rw [hder.deriv]
  grind

end SensitivityOfTheExchangeToKinetic
